import Mathlib

/-!
# Transient hot wire: heating rate and transfer factor for an outer cylinder

A long straight line of radius a lies in a dielectric of constant thermal conductivity k and diffusivity α, and has the same thermal properties. From time t = 0, constant power q per unit length is released on its axis. In an unbounded medium, the temperature at radius b > a then rises at the rate q/(4πk) · exp(−x/t)/t, with x = b²/(4α).

If the cylinder of radius b is instead held at the initial temperature, the rise is reduced. The Laplace transform of this reduction at radius a is that at radius b times a product of factors (1 + p·y)/(1 + y), one for each positive zero j of the Bessel function J₀. Here p = a²/b² and y = s·b²/(α·j²), where s > 0 is the Laplace variable.
-/

open Real

namespace TransientHotWireHeatingRateAnd

/-- The heating rate at radius b in the unbounded medium, divided by q/(4πk), is exp(−x/t)/t. Its time derivative is exp(−x/t)·(x − t)/t³. -/
theorem deriv_scaled_heating_rate (x t : ℝ) (hx : 0 < x) (ht : 0 < t) :
    deriv (fun t ↦ exp ((-x) / t) / t) t = exp ((-x) / t) * (x - t) / t ^ 3 := by
  have hder : HasDerivAt (fun t ↦ exp ((-x) / t) / t) _ t :=
    ((hasDerivAt_const _ (-x)).fun_div (hasDerivAt_id' _) (by positivity)).exp.fun_div (hasDerivAt_id' _) (by positivity)
  rw [hder.deriv]
  field_simp
  ring

/-- A single factor (1 + p·y)/(1 + y) of the product is the sum of the constant p and the first-order lag term (1 − p)/(1 + y). -/
theorem transfer_factor_eq_const_add_lag (y p : ℝ) (hy : 0 < y) (hp : 0 < p) :
    (1 + p * y) / (1 + y) = p + (1 - p) / (1 + y) := by
  field_simp
  ring

end TransientHotWireHeatingRateAnd
